import Mathlib

/-!
# Electron current through a partially reflecting grain boundary

A steady free-electron flux j crosses a grain boundary at x = 0. In linearised Boltzmann transport, χ(x,u) is the direction-dependent shift of the electrochemical potential, with u = vₓ/v_F and w = |u|. The boundary reflects electrons specularly with model probability Rk = k0/(w + k0), where k0 > 0 is the reflection parameter, or transmits them undeflected with probability Tk = w/(w + k0).

In each grain, take χ = constant + c0(u − x/ℓ), with mean free path ℓ and drift amplitude c0 = p_F j/n > 0 (p_F: Fermi momentum, n: electron density). The constant is muR on the right and muR + 2·k0·c0 on the left. Electrons arriving from the left then have χ equal to ak = muR + 2·k0·c0 + c0·w, and those from the right bk = muR − c0·w. Each outgoing state is fed by one reflected and one transmitted state.
-/

open Real

namespace ElectronCurrentThroughAPartiallyReflecting

/-- Electrons transmitted from the left and reflected from the right combine to the shift muR + c0·w. This is the value of the assumed χ for electrons leaving the boundary into the right grain. -/
theorem right_outgoing_shift_matches_drift_form (c0 k0 w muR Rk Tk ak bk : ℝ) (hc0 : 0 < c0) (hk0 : 0 < k0) (hw : 0 < w)
    (eRk : Rk = k0 / (w + k0)) (eTk : Tk = w / (w + k0))
    (eak : ak = muR + 2 * k0 * c0 + c0 * w) (ebk : bk = muR - c0 * w) :
    Tk * ak + Rk * bk = muR + c0 * w := by
  subst ebk eak eTk eRk
  field_simp
  ring

/-- Electrons reflected from the left and transmitted from the right combine to the shift muR + 2·k0·c0 − c0·w. This is the value of the assumed χ for electrons leaving the boundary into the left grain. -/
theorem left_outgoing_shift_matches_drift_form (c0 k0 w muR Rk Tk ak bk : ℝ) (hc0 : 0 < c0) (hk0 : 0 < k0) (hw : 0 < w)
    (eRk : Rk = k0 / (w + k0)) (eTk : Tk = w / (w + k0))
    (eak : ak = muR + 2 * k0 * c0 + c0 * w) (ebk : bk = muR - c0 * w) :
    Rk * ak + Tk * bk = muR + 2 * k0 * c0 - c0 * w := by
  subst ebk eak eTk eRk
  field_simp
  ring

/-- For positive w and k0, the quotient w²/(w + k0), which is the weight w²·Rk of reflected momentum divided by k0, equals w − k0 + k0²/(w + k0). -/
theorem reflection_momentum_weight_decomposition (k0 w : ℝ) (hk0 : 0 < k0) (hw : 0 < w) :
    w ^ 2 / (w + k0) = w - k0 + k0 ^ 2 / (w + k0) := by
  field_simp
  ring

end ElectronCurrentThroughAPartiallyReflecting
